import Mathlib

/-!
# A polar linear rotor in a strong electric field: steps towards the energy floor and the libration levels

A rigid linear rotor with rotational constant B and dipole moment μ in a static uniform field F has H/B = Ĵ² − w cos θ, with w = μF/B and θ the angle between dipole and field. Both th and x denote θ; z = cos θ and a = √(w/2). Ms is |M|, the magnitude of the angular momentum projection on the field, and Ns = 2v+|M|+1, with v = 0, 1, 2, …

The following are taken as given. With ε = energy/B, the orientation is ⟨cos θ⟩ = −dε/dw. Every state obeys ⟨Ĵ²⟩ ≥ 2a⟨cos θ⟩ − a²⟨sin²θ⟩. Removing the azimuthal factor and 1/√(sin θ) from the wavefunction gives the effective potential (M²−1/4)/sin²θ − 1/4 − w cos θ. In strong fields the axis librates near θ = 0 as a two-dimensional oscillator, with ε ≈ −w+√(2w)·Ns and ⟨θ⁴⟩ = (3Ns²−Ms²+1)/w.
-/

open Real

namespace APolarLinearRotorInA

/-- For θ > 0 with sin θ ≠ 0, (1/sin θ) d(sin²θ)/dθ = 2 cos θ. The left side is the divergence on the unit sphere of sin θ times the unit vector towards increasing θ. -/
theorem divergence_of_sin_theta_polar_field (th : ℝ) (hth : 0 < th) (hne : sin th ≠ 0) :
    deriv (fun th ↦ sin th * sin th) th / sin th = 2 * cos th := by
  have hder : HasDerivAt (fun th ↦ sin th * sin th) _ th :=
    (hasDerivAt_id' _).sin.fun_mul (hasDerivAt_id' _).sin
  rw [hder.deriv]
  field_simp
  ring

/-- The expression 2az − a²(1 − z²) from the lower bound on ⟨Ĵ²⟩, plus the potential energy −2a²z in units of B, equals the constant −2a² + 2a − 1 plus the square (az − a + 1)². -/
theorem energy_bound_completed_square (a z : ℝ) (ha : 0 < a) :
    2 * a * z - a ^ 2 * (1 - z ^ 2) - 2 * a ^ 2 * z = (-2) * a ^ 2 + 2 * a - 1 + (a * z - a + 1) ^ 2 := by
  ring

/-- For θ > 0, the term −(1/θ) d/dθ of the small-angle form of Ĵ², acting on the Gaussian exp(−aθ²/2), returns a times that Gaussian. -/
theorem first_derivative_term_multiplies_gaussian_by_a (x a : ℝ) (hx : 0 < x) (ha : 0 < a) :
    (-deriv (fun x ↦ exp ((-a) * x ^ 2 / 2)) x) / x = a * exp ((-a) * x ^ 2 / 2) := by
  have hder : HasDerivAt (fun x ↦ exp ((-a) * x ^ 2 / 2)) _ x :=
    ((((hasDerivAt_id' _).fun_pow 2).const_mul (-a)).div_const 2).exp
  rw [hder.deriv]
  field_simp
  ring

/-- The constant (Ms² − 1/4)/3, which comes from the term 1/3 in the small-angle expansion of 1/sin²θ, combines with the −1/4 of the effective potential to give (Ms² − 1)/3. This is stated for Ms > 0. -/
theorem constant_term_of_effective_potential (Ms : ℝ) (hMs : 0 < Ms) :
    (Ms ^ 2 - 1 / 4) / 3 - 1 / 4 = (Ms ^ 2 - 1) / 3 := by
  ring

/-- For positive Ns and Ms, the constant (Ms² − 1)/3 and the oscillator average −(3Ns² − Ms² + 1)/24 of the quartic term −wθ⁴/24 add up to (3Ms² − Ns² − 3)/8. -/
theorem first_order_correction_to_libration_energy (Ns Ms : ℝ) (hNs : 0 < Ns) (hMs : 0 < Ms) :
    (Ms ^ 2 - 1) / 3 - (3 * Ns ^ 2 - Ms ^ 2 + 1) / 24 = (3 * Ms ^ 2 - Ns ^ 2 - 3) / 8 := by
  ring

/-- For positive w, Ns and Ms, the corrected strong-field energy ε = −w + √(2w)·Ns + (3Ms² − Ns² − 3)/8 gives the orientation −dε/dw = 1 − Ns/√(2w). -/
theorem orientation_from_corrected_strong_field_energy (w Ns Ms : ℝ) (hw : 0 < w) (hNs : 0 < Ns) (hMs : 0 < Ms) :
    -deriv (fun w ↦ (-w) + √(2 * w) * Ns + (3 * Ms ^ 2 - Ns ^ 2 - 3) / 8) w = 1 - Ns / √(2 * w) := by
  have hder : HasDerivAt (fun w ↦ (-w) + √(2 * w) * Ns + (3 * Ms ^ 2 - Ns ^ 2 - 3) / 8) _ w :=
    ((hasDerivAt_id' _).fun_neg.fun_add ((((hasDerivAt_id' _).const_mul 2).sqrt (by positivity)).mul_const Ns)).add_const ((3 * Ms ^ 2 - Ns ^ 2 - 3) / 8)
  rw [hder.deriv]
  ring

end APolarLinearRotorInA
